import Mathlib

/-!
# Hot-carrier hopping conduction: saturated energy and field slopes

Trapped carriers of charge q and density nn hop along a field Fd with steady current density J. Their mean excess energy E lowers the hopping barrier Eₐ and relaxes with time constant tr, so dE/dz = q·Fd − q·nn·E/(J·tr) along the drift direction z. Traps are a distance s apart, the attempt time is τ₀, and the lattice temperature T is uniform. Scaled quantities are x = E/(k_B·T), u = q·Fd·s/(2·k_B·T), k = τ₀/(4·tr)·exp(Eₐ/(k_B·T)) and j = J/J₀, with J₀ = (2·q·nn·s/τ₀)·exp(−Eₐ/(k_B·T)). The hopping law is j = exp(x)·sinh(u). In the saturated region, where dE/dz = 0, also x = j·u/k, hence log(j) − j·u/k − log(sinh(u)) = 0.
-/

open Real

namespace HotCarrierHoppingConductionSaturatedEnergy

/-- At the excess energy E = J·Fd·tr/nn, the right-hand side of the energy balance, q·Fd − q·nn·E/(J·tr), is zero. -/
theorem energy_balance_vanishes_at_saturated_energy (q nn tr J Fd : ℝ) (hq : 0 < q) (hnn : 0 < nn) (htr : 0 < tr) (hJ : 0 < J) (hFd : 0 < Fd) :
    q * Fd - q * nn * (J * Fd * tr / nn) / (J * tr) = 0 := by
  field_simp
  ring

/-- For G(j, u) = log(j) − j·u/k − log(sinh(u)) with ∂G/∂u ≠ 0, the implicit-differentiation expression for the slope du/d(log j), −j·(∂G/∂j)/(∂G/∂u), equals (1 − j·u/k)/(j/k + coth(u)). -/
theorem saturated_field_slope_from_partial_derivatives (j u k : ℝ) (hj : 0 < j) (hu : 0 < u) (hk : 0 < k)
    (hne : deriv (fun u ↦ log j - j * u / k - log (sinh u)) u ≠ 0) :
    (-j) * deriv (fun j ↦ log j - j * u / k - log (sinh u)) j / deriv (fun u ↦ log j - j * u / k - log (sinh u)) u = (1 - j * u / k) / (j / k + cosh u / sinh u) := by
  have hder1 : HasDerivAt (fun j ↦ log j - j * u / k - log (sinh u)) _ j :=
    (((hasDerivAt_id' _).log (by positivity)).fun_sub (((hasDerivAt_id' _).mul_const u).div_const k)).sub_const (log (sinh u))
  have hder2 : HasDerivAt (fun u ↦ log j - j * u / k - log (sinh u)) _ u :=
    ((((hasDerivAt_id' _).const_mul j).div_const k).const_sub (log j)).fun_sub ((hasDerivAt_id' _).sinh.log (by positivity))
  rw [hder1.deriv, hder2.deriv]
  grind

/-- At fixed scaled current density j, the scaled field u = arsinh(j·exp(−x)) has the derivative −tanh(u) with respect to the scaled excess energy x. -/
theorem deriv_scaled_field_wrt_excess_energy_at_fixed_current (j x : ℝ) (hj : 0 < j) (hx : 0 < x) :
    deriv (fun x ↦ arsinh (j * exp (-x))) x = -tanh (arsinh (j * exp (-x))) := by
  have hder : HasDerivAt (fun x ↦ arsinh (j * exp (-x))) _ x :=
    ((hasDerivAt_id' _).fun_neg.exp.const_mul j).arsinh
  rw [hder.deriv]
  simp
  ring

end HotCarrierHoppingConductionSaturatedEnergy
